import Mathlib

/-!
# Island density in area-selective deposition with age-dependent survival

In area-selective atomic layer deposition, each supercycle creates new islands on the inhibited surface and then removes islands in one correction step. The mean number of new islands per area is the same in every supercycle, and islands do not merge. A new island survives its first correction with probability s, and an island that has already survived a correction survives each later one with probability s + d, where s + d < 1. Directly after the correction step, the mean island density tends to a limit over many supercycles. Divided by the density of new islands per supercycle, this limiting density is s/(1 − s − d). For equal survival, d = 0, it is s/(1 − s).
-/

open Real

namespace IslandDensityInAreaSelectiveDeposition

/-- The derivative of the scaled limiting density s/(1 − s − d) with respect to d, taken at equal survival (d = 0), is s/(1 − s)². -/
theorem deriv_limiting_density_at_equal_survival (s : ℝ) (hs : 0 < s) (hne : 1 - s - 0 ≠ 0) (hne1 : (1 - s) ^ 2 ≠ 0) :
    deriv (fun d ↦ s / (1 - s - d)) 0 = s / (1 - s) ^ 2 := by
  have hder : HasDerivAt (fun d ↦ s / (1 - s - d)) _ 0 :=
    (hasDerivAt_const _ s).fun_div ((hasDerivAt_id' _).const_sub (1 - s)) (by positivity)
  rw [hder.deriv]
  ring

/-- The ratio of the limiting density to its equal-survival value, minus the first-order form 1 + d/(1 − s), equals d²/((1 − s)(1 − s − d)). -/
theorem relative_density_remainder_after_first_order (s d : ℝ) (hs : 0 < s) (hd : 0 < d) (hne : s / (1 - s) ≠ 0) (hne1 : 1 - s - d ≠ 0)
    (hne2 : 1 - s ≠ 0) (hne3 : (1 - s) * (1 - s - d) ≠ 0) :
    s / (1 - s - d) / (s / (1 - s)) - 1 - d / (1 - s) = d ^ 2 / ((1 - s) * (1 - s - d)) := by
  field_simp
  ring

end IslandDensityInAreaSelectiveDeposition
